import Mathlib

/-!
# Charge gain of a floating-body transistor with bipolar feedback and impact ionisation

A particle track leaves electron–hole pairs in a floating-body n-channel silicon-on-insulator transistor. Each hole removed admits on average Bv source electrons (the bipolar gain) to the drain's high-field region, which multiplies them by Mv and returns the new holes to the body. Both factors are constant; primary carriers are unmultiplied. The charge gain, collected over deposited charge, is finite for loop gain Bv(Mv−1) < 1.

The transport model assumes a one-dimensional quasi-neutral body (length Lv, carrier lifetime tv, ambipolar diffusion coefficient Dv), a hole-blocking source and zero density at the drain end. Here dens is the carrier density n, grad = ∂n/∂x, fld = qE/(k_BT) with electric field E, Dpv the hole diffusion coefficient, and bv the electron-to-hole ratio of diffusion coefficients. Fnv and Fpv are electron and hole fluxes along x, towards the drain; sv is the Laplace variable, uv = Lv/√(Dv·tv), and Bu this model's bipolar gain.
-/

open Real

namespace ChargeGainOfAFloatingBody

/-- The primary contribution 1 and the multiplied source contribution Mv·Bv/(1 − Bv(Mv − 1)) add up to the charge gain (1 + Bv)/(1 − Bv(Mv − 1)), provided the denominator is nonzero. -/
theorem primary_plus_source_charge_eq_charge_gain (Bv Mv : ℝ) (hBv : 0 < Bv) (hMv : 0 < Mv) (hne : 1 - Bv * (Mv - 1) ≠ 0) :
    1 + Mv * Bv / (1 - Bv * (Mv - 1)) = (1 + Bv) / (1 - Bv * (Mv - 1)) := by
  field_simp
  ring

/-- Given the drift–diffusion laws for both carriers, the electron flux equals a diffusion flux with the ambipolar coefficient 2·bv·Dpv/(1 + bv), plus the fraction bv/(1 + bv) of the flux difference Fnv − Fpv. -/
theorem electron_flux_in_ambipolar_form (bv dens Dpv grad fld Fnv Fpv : ℝ) (hbv : 0 < bv) (hdens : 0 < dens) (hDpv : 0 < Dpv)
    (eFnv : Fnv = (-bv) * Dpv * (grad + fld * dens))
    (eFpv : Fpv = (-Dpv) * (grad - fld * dens)) :
    Fnv = (-2) * bv * Dpv / (1 + bv) * grad + bv * (Fnv - Fpv) / (1 + bv) := by
  subst eFpv eFnv
  field_simp
  ring

/-- Given the drift–diffusion laws for both carriers, the hole flux equals a diffusion flux with the ambipolar coefficient 2·bv·Dpv/(1 + bv), minus the fraction 1/(1 + bv) of the flux difference Fnv − Fpv. -/
theorem hole_flux_in_ambipolar_form (bv dens Dpv grad fld Fnv Fpv : ℝ) (hbv : 0 < bv) (hdens : 0 < dens) (hDpv : 0 < Dpv)
    (eFnv : Fnv = (-bv) * Dpv * (grad + fld * dens))
    (eFpv : Fpv = (-Dpv) * (grad - fld * dens)) :
    Fpv = (-2) * bv * Dpv / (1 + bv) * grad - (Fnv - Fpv) / (1 + bv) := by
  subst eFpv eFnv
  field_simp
  ring

/-- For real sv > 0, the scaled body length w = (Lv/√(Dv·tv))·√(1 + sv·tv) has the derivative Lv²/(2·Dv·w) with respect to sv. -/
theorem deriv_scaled_body_length_wrt_laplace_variable (Dv Lv tv sv : ℝ) (hDv : 0 < Dv) (hLv : 0 < Lv) (htv : 0 < tv) (hsv : 0 < sv) :
    deriv (fun sv ↦ Lv / √(Dv * tv) * √(1 + sv * tv)) sv = Lv ^ 2 / (2 * Dv * (Lv / √(Dv * tv) * √(1 + sv * tv))) := by
  have hder : HasDerivAt (fun sv ↦ Lv / √(Dv * tv) * √(1 + sv * tv)) _ sv :=
    ((((hasDerivAt_id' _).mul_const tv).const_add 1).sqrt (by positivity)).const_mul (Lv / √(Dv * tv))
  rw [hder.deriv]
  grind

/-- For the bipolar gain Bu = (bv + sech uv)/(1 − sech uv), the sum 1 + Bu equals (1 + bv)/(1 − sech uv). -/
theorem one_add_bipolar_gain_eq (bv uv Bu : ℝ) (hbv : 0 < bv) (huv : 0 < uv) (hne : 1 - 1 / cosh uv ≠ 0)
    (eBu : Bu = (bv + 1 / cosh uv) / (1 - 1 / cosh uv)) :
    1 + Bu = (1 + bv) / (1 - 1 / cosh uv) := by
  subst eBu
  grind

/-- With Bu = (bv + sech uv)/(1 − sech uv) and nonzero denominators, the transport model's expression for the charge gain, (1 + bv)/(1 − bv(Mv − 1) − Mv·sech uv), equals (1 + Bu)/(1 − Bu(Mv − 1)). -/
theorem transport_charge_gain_eq_bipolar_feedback_form (Mv bv uv Bu : ℝ) (hMv : 0 < Mv) (hbv : 0 < bv) (huv : 0 < uv)
    (hne : 1 - 1 / cosh uv ≠ 0) (hne1 : 1 - bv * (Mv - 1) - Mv / cosh uv ≠ 0)
    (hne2 : 1 - Bu * (Mv - 1) ≠ 0) (eBu : Bu = (bv + 1 / cosh uv) / (1 - 1 / cosh uv)) :
    (1 + bv) / (1 - bv * (Mv - 1) - Mv / cosh uv) = (1 + Bu) / (1 - Bu * (Mv - 1)) := by
  subst eBu
  grind

/-- With Bu = (bv + sech uv)/(1 − sech uv), one minus the loop gain Bu(Mv − 1) equals (1 − bv(Mv − 1) − Mv·sech uv)/(1 − sech uv). -/
theorem one_sub_loop_gain_eq (Mv bv uv Bu : ℝ) (hMv : 0 < Mv) (hbv : 0 < bv) (huv : 0 < uv)
    (hne : 1 - 1 / cosh uv ≠ 0) (eBu : Bu = (bv + 1 / cosh uv) / (1 - 1 / cosh uv)) :
    1 - Bu * (Mv - 1) = (1 - bv * (Mv - 1) - Mv / cosh uv) / (1 - 1 / cosh uv) := by
  subst eBu
  grind

/-- The bipolar gain Bu = (bv + sech uv)/(1 − sech uv) minus the ratio bv of the diffusion coefficients equals (1 + bv)/(cosh uv − 1). -/
theorem bipolar_gain_sub_diffusion_ratio_eq (bv uv Bu : ℝ) (hbv : 0 < bv) (huv : 0 < uv) (hne : 1 - 1 / cosh uv ≠ 0)
    (hne1 : cosh uv - 1 ≠ 0) (eBu : Bu = (bv + 1 / cosh uv) / (1 - 1 / cosh uv)) :
    Bu - bv = (1 + bv) / (cosh uv - 1) := by
  subst eBu
  field_simp
  ring

/-- The reciprocal charge gain (1 − Bv(Mv − 1))/(1 + Bv) equals 1 − Bv·Mv/(1 + Bv), a straight line in Mv at fixed Bv. -/
theorem reciprocal_charge_gain_affine_in_multiplication (Bv Mv : ℝ) (hBv : 0 < Bv) (hMv : 0 < Mv) :
    (1 - Bv * (Mv - 1)) / (1 + Bv) = 1 - Bv * Mv / (1 + Bv) := by
  field_simp
  ring

end ChargeGainOfAFloatingBody
